import Mathlib

/-!
# Transport moments and the Kane band

Electrons of one isotropic band carry charge and heat, described by the linearised Boltzmann equation with relaxation time τ(E). E is the energy from the band bottom, μ the chemical potential, f the Fermi function, D the density of states and v the speed. With S(E) = D v² τ/3, the moments K0, K1, K2 are Kₙ = ∫ S(E) (−∂f/∂E) (E − μ)ⁿ dE. Tm is the temperature, and u is a shift of the reference energy from μ to μ + u. At zero electric current, −K1/(K0 Tm) is the electrochemical potential gradient divided by the temperature gradient.

For the Kane dispersion E(1 + E/Eg) = ħ²k²/(2m) with τ ∝ 1/D, S is proportional to the dimensionless s = (x + b x²)/(1 + 2 b x)², where x = E/(k_B Tm) and b = k_B Tm/Eg.
-/

open Real

namespace TransportMomentsAndTheKaneBand

/-- At zero electric current, the electronic thermal conductivity equals K0/Tm times the variance of E under the weight S(E)(−∂f/∂E), written as K2/K0 − (K1/K0)². -/
theorem zero_current_thermal_conductivity_eq_energy_variance (K0 K1 K2 Tm : ℝ) (hK0 : 0 < K0) (hK1 : 0 < K1) (hK2 : 0 < K2) (hTm : 0 < Tm) :
    K1 * ((-K1) / (K0 * Tm)) + K2 / Tm = K0 * (K2 / K0 - (K1 / K0) ^ 2) / Tm := by
  field_simp
  ring

/-- The variance of E under the weight S(E)(−∂f/∂E) is the same whether it is computed from the moments about μ or from those about μ + u. -/
theorem weighted_energy_variance_shift_invariant (K0 K1 K2 u : ℝ) (hK0 : 0 < K0) (hK1 : 0 < K1) (hK2 : 0 < K2) (hu : 0 < u) :
    (K2 - 2 * u * K1 + u ^ 2 * K0) / K0 - ((K1 - u * K0) / K0) ^ 2 = K2 / K0 - (K1 / K0) ^ 2 := by
  field_simp
  ring

/-- At fixed x, the derivative of the dimensionless function s with respect to b is −3x² at b = 0, the parabolic band. -/
theorem deriv_kane_s_at_parabolic_limit (x : ℝ) (hx : 0 < x) (hne : (1 + 2 * 0 * x) ^ 2 ≠ 0) :
    deriv (fun b ↦ (x + b * x ^ 2) / (1 + 2 * b * x) ^ 2) 0 = (-3) * x ^ 2 := by
  have hder : HasDerivAt (fun b ↦ (x + b * x ^ 2) / (1 + 2 * b * x) ^ 2) _ 0 :=
    (((hasDerivAt_id' _).mul_const (x ^ 2)).const_add x).fun_div (((((hasDerivAt_id' _).const_mul 2).mul_const x).const_add 1).fun_pow 2) (by positivity)
  rw [hder.deriv]
  ring

/-- For the Kane band, the dimensionless function s multiplied by 4b equals 1 − 1/(1 + 2bx)². -/
theorem kane_s_partial_fraction (x b s : ℝ) (hx : 0 < x) (hb : 0 < b) (es : s = (x + b * x ^ 2) / (1 + 2 * b * x) ^ 2) :
    4 * b * s = 1 - 1 / (1 + 2 * b * x) ^ 2 := by
  subst es
  field_simp
  ring

end TransportMomentsAndTheKaneBand
